import Mathlib

/-!
# Energy loss of a gas molecule in one hard-sphere collision with a surface atom

A gas molecule of mass m and speed v strikes a surface atom of mass M that is free and at rest. Both are smooth hard spheres, and the collision is elastic. In a head-on collision, vp and Vat are the velocities of molecule and atom afterwards, along the molecule's incoming direction. In a general collision, th is the angle between the incoming velocity and the line from the molecule's centre to the atom's centre at contact, J is the magnitude of the impulse along that line, and loss is the atom's kinetic energy after the collision divided by the molecule's incident kinetic energy. The mass ratio is mu = m/M. For impact points spread uniformly over the collision disc, the mean fraction of energy lost by the molecule is α = 2 mu/(1 + mu)², which is taken as given here.
-/

open Real

namespace EnergyLossOfAGasMolecule

/-- With the stated final velocities of a head-on collision, the total momentum of molecule and atom afterwards equals the incident momentum of the molecule. -/
theorem head_on_velocities_conserve_momentum (m M v Vat vp : ℝ) (hm : 0 < m) (hM : 0 < M) (hv : 0 < v)
    (eVat : Vat = 2 * m / (m + M) * v) (evp : vp = (m - M) / (m + M) * v) :
    m * vp + M * Vat = m * v := by
  subst evp eVat
  field_simp
  ring

/-- With the same final velocities, the total kinetic energy of molecule and atom afterwards equals the incident kinetic energy of the molecule. -/
theorem head_on_velocities_conserve_kinetic_energy (m M v Vat vp : ℝ) (hm : 0 < m) (hM : 0 < M) (hv : 0 < v)
    (eVat : Vat = 2 * m / (m + M) * v) (evp : vp = (m - M) / (m + M) * v) :
    m * vp ^ 2 / 2 + M * Vat ^ 2 / 2 = m * v ^ 2 / 2 := by
  subst evp eVat
  field_simp
  ring

/-- For the given impulse J, the fraction of the incident energy transferred to the atom is 4mM/(m + M)² times the squared cosine of th. -/
theorem energy_loss_fraction_from_impulse (m M v th J loss : ℝ) (hm : 0 < m) (hM : 0 < M) (hv : 0 < v)
    (eJ : J = 2 * m * M / (m + M) * v * cos th)
    (eloss : loss = J ^ 2 / (2 * M) / (m * v ^ 2 / 2)) :
    loss = 4 * m * M / (m + M) ^ 2 * (cos th) ^ 2 := by
  subst eloss eJ
  field_simp
  ring

/-- The mean fractional loss α = 2 mu/(1 + mu)² differs from one half by (1 − mu)²/(2(1 + mu)²). -/
theorem half_minus_mean_loss_eq_square_form (mu : ℝ) (hmu : 0 < mu) :
    1 / 2 - 2 * mu / (1 + mu) ^ 2 = (1 - mu) ^ 2 / (2 * (1 + mu) ^ 2) := by
  field_simp
  ring

/-- For the given impulse J, the component of the molecule's final velocity along its incoming direction, divided by v, is 1 − 2 cos²(th)/(1 + m/M). -/
theorem forward_velocity_ratio_after_collision (m M v th J : ℝ) (hm : 0 < m) (hM : 0 < M) (hv : 0 < v)
    (eJ : J = 2 * m * M / (m + M) * v * cos th) :
    (v - J * cos th / m) / v = 1 - 2 * (cos th) ^ 2 / (1 + m / M) := by
  subst eJ
  field_simp
  ring

end EnergyLossOfAGasMolecule
